import Mathlib

/-!
# Etch rate of a miscut crystal surface: cusp and activation energies

A crystal surface tilted by the miscut angle th from a singular face is etched as its terraces sink and its steps sweep sideways. Both motions are taken to be independent of step spacing. The etch rate is measured along the surface normal.

In slope_jump_at_singular_face, r is the etch rate of the singular face, and v and w are the step speeds at positive and negative th.

In the other theorems b = 1/(k_B T), and an activation energy is minus the derivative of the logarithm of a rate or speed with respect to b. Kink pairs nucleate at random along a step with Arrhenius prefactor j0 and activation energy eJ. Kinks run with speed prefactor u0 and activation energy eU, and opposite kinks annihilate. A passing kink moves the edge by a. For th > 0, r and v are the Arrhenius prefactors of terrace rate and step speed, et and es their activation energies.
-/

open Real

namespace EtchRateOfAMiscutCrystal

/-- At zero miscut, the slope of the etch rate formula for positive angles exceeds that of the formula for negative angles by the sum of the two step speeds. -/
theorem slope_jump_at_singular_face (r v w : ℝ) (hr : 0 < r) (hv : 0 < v) (hw : 0 < w) :
    deriv (fun th ↦ r * cos th + v * sin th) 0 - deriv (fun th ↦ r * cos th - w * sin th) 0 = v + w := by
  have hder1 : HasDerivAt (fun th ↦ r * cos th + v * sin th) _ 0 :=
    ((hasDerivAt_id' _).cos.const_mul r).fun_add ((hasDerivAt_id' _).sin.const_mul v)
  have hder2 : HasDerivAt (fun th ↦ r * cos th - w * sin th) _ 0 :=
    ((hasDerivAt_id' _).cos.const_mul r).fun_sub ((hasDerivAt_id' _).sin.const_mul w)
  rw [hder1.deriv, hder2.deriv]
  norm_num

/-- The activation energy of the step speed a √(2 J u), with J the kink-pair nucleation rate and u the kink speed, is the mean of the activation energies of J and u. -/
theorem step_speed_activation_energy_eq_mean (a b j0 u0 eJ eU : ℝ) (ha : 0 < a) (hb : 0 < b) (hj0 : 0 < j0) (hu0 : 0 < u0)
    (heJ : 0 < eJ) (heU : 0 < eU) :
    -deriv (fun b ↦ log (a * √(2 * j0 * exp ((-eJ) * b) * u0 * exp ((-eU) * b)))) b = (eJ + eU) / 2 := by
  have hder : HasDerivAt (fun b ↦ log (a * √(2 * j0 * exp ((-eJ) * b) * u0 * exp ((-eU) * b)))) _ b :=
    (((((((hasDerivAt_id' _).const_mul (-eJ)).exp.const_mul (2 * j0)).mul_const u0).fun_mul ((hasDerivAt_id' _).const_mul (-eU)).exp).sqrt (by positivity)).const_mul a).log (by positivity)
  rw [hder.deriv]
  field_simp
  rw [Real.sq_sqrt (by positivity)]
  ring

/-- The apparent activation energy of the etch rate of a miscut surface is the average of the terrace and step activation energies, weighted by the contributions of terraces and steps to the rate. -/
theorem apparent_activation_energy_eq_weighted_average (r v b et es th : ℝ) (hr : 0 < r) (hv : 0 < v) (hb : 0 < b) (het : 0 < et) (hes : 0 < es)
    (hth : 0 < th) (hne : r * exp ((-et) * b) * cos th + v * exp ((-es) * b) * sin th ≠ 0) :
    -deriv (fun b ↦ log (r * exp ((-et) * b) * cos th + v * exp ((-es) * b) * sin th)) b = (et * r * exp ((-et) * b) * cos th + es * v * exp ((-es) * b) * sin th) / (r * exp ((-et) * b) * cos th + v * exp ((-es) * b) * sin th) := by
  have hder : HasDerivAt (fun b ↦ log (r * exp ((-et) * b) * cos th + v * exp ((-es) * b) * sin th)) _ b :=
    (((((hasDerivAt_id' _).const_mul (-et)).exp.const_mul r).mul_const (cos th)).fun_add ((((hasDerivAt_id' _).const_mul (-es)).exp.const_mul v).mul_const (sin th))).log hne
  rw [hder.deriv]
  ring

end EtchRateOfAMiscutCrystal
